import Mathlib

/-!
# Tail integrand of the second-order basis-set remainder for an attenuated Coulomb interaction

In a model of Li⁺, a basis omits pair excitations whose relative momentum exceeds a cutoff Q. For these, the pair is treated as locally uniform and at rest, and the excited states are plane waves. Atomic units are used. The symbol q is the magnitude of the relative momentum, and the excitation energy is q². The Fourier transform of the electron interaction is W = 4πf/q², where f is the attenuation factor at q: 1 for 1/r and exp(−q²/(4μ²)) for erf(μr)/r, with range parameter μ. A momentum shell has the weight 4πq²/(2π)³ per unit thickness. The second-order correlation energy lost is n₀ times the integral of the tail integrand g over q > Q, where n₀ is the probability density of zero electron separation. Second-order perturbation theory gives g as the shell weight times W²/q², that is, W²/(2π²).
-/

open Real

namespace TailIntegrandOfTheSecondOrder

/-- For positive q and f, the shell weight 4πq²/(2π)³ times the squared matrix element (4πf/q²)², divided by the excitation energy q², equals 8f²/q⁴. -/
theorem shell_weight_times_second_order_term_eq (q f : ℝ) (hq : 0 < q) (hf : 0 < f) :
    4 * π * q ^ 2 / (2 * π) ^ 3 * (4 * π * f / q ^ 2) ^ 2 / q ^ 2 = 8 * f ^ 2 / q ^ 4 := by
  field_simp
  ring

/-- For positive q and f, the tail integrand W²/(2π²) with W = 4πf/q² equals 8f²/q⁴, which is quadratic in the attenuation factor. -/
theorem tail_integrand_quadratic_in_attenuation_factor (q f : ℝ) (hq : 0 < q) (hf : 0 < f) :
    (4 * π * f / q ^ 2) ^ 2 / (2 * π ^ 2) = 8 * f ^ 2 / q ^ 4 := by
  field_simp
  ring

end TailIntegrandOfTheSecondOrder
